import Mathlib

/-!
# Carrier scattering by short donor–acceptor pairs

In a semiconductor, carriers scatter elastically from pairs of point ions with charges +e and −e. The premises are an isotropic parabolic band, the first Born approximation, linear static screening, and randomly placed pairs that scatter independently. The pair axes are either randomly oriented or spread equally over the four body diagonals of a cubic crystal.

a1, a2 and a3 are the components, along the cubic axes, of the change in the carrier's wave vector. hb is the reduced Planck constant, mm the carrier's effective mass, kk its wave number, dd the distance between the two ions of a pair, and bb the inverse screening length. g is e²/ε, with the elementary charge e and the absolute permittivity ε. The momentum-relaxation rate weights each scattering event by 1 − cos θ, where θ is the scattering angle. It is taken for kk·dd ≪ 1 and kk ≪ bb.
-/

open Real

namespace CarrierScatteringByShortDonorAcceptor

/-- The squared projection of the wave-vector change onto a body diagonal, averaged over the four diagonals, is one third of the squared length of the wave-vector change. -/
theorem mean_sq_projection_on_body_diagonals (a1 a2 a3 : ℝ) :
    ((a1 + a2 + a3) ^ 2 + (a1 + a2 - a3) ^ 2 + (a1 - a2 + a3) ^ 2 + ((-a1) + a2 + a3) ^ 2) / 12 = (a1 ^ 2 + a2 ^ 2 + a3 ^ 2) / 3 := by
  ring

/-- The momentum-relaxation rate divided by the pair density, written as the prefactor mm·g²/(8π·hb³·kk³) times the leading short-pair, strong-screening factor (4/9)·kk²·dd²·(4kk²/bb²)², simplifies to 8·mm·g²·dd²·kk³/(9π·hb³·bb⁴). -/
theorem short_pair_strong_screening_momentum_relaxation_rate (hb mm kk g dd bb : ℝ) (hhb : 0 < hb) (hmm : 0 < mm) (hkk : 0 < kk) (hg : 0 < g)
    (hdd : 0 < dd) (hbb : 0 < bb) :
    mm * g ^ 2 / (8 * π * hb ^ 3 * kk ^ 3) * (4 / 9) * kk ^ 2 * dd ^ 2 * (4 * kk ^ 2 / bb ^ 2) ^ 2 = 8 * mm * g ^ 2 * dd ^ 2 * kk ^ 3 / (9 * π * hb ^ 3 * bb ^ 4) := by
  field_simp
  ring

end CarrierScatteringByShortDonorAcceptor
